import Mathlib

/-!
# Charging transient of a disk electrode after a potential step

A metal disk electrode faces an electrolyte solution without a redox couple. At time zero its potential against a distant electrode is stepped by V0. The solution has the uncompensated resistance Rs, and the whole interface has the constant total capacitance Cs. There is no faradaic current. At time t after the step, it is the current, counted positive from metal to solution, and vt is the change in interfacial potential since the step. The exponential forms it = (V0/Rs)·exp(−t/(Rs·Cs)) and vt = V0·(1 − exp(−t/(Rs·Cs))) are premises, with V0, Rs, Cs and t positive.
-/

open Real

namespace ChargingTransientOfADiskElectrode

/-- At time t, the ohmic drop in the solution and the change in interfacial potential add up to the applied potential step. -/
theorem ohmic_drop_add_interfacial_potential_change_eq_step (V0 Rs Cs t it vt : ℝ) (hV0 : 0 < V0) (hRs : 0 < Rs) (hCs : 0 < Cs) (ht : 0 < t)
    (eit : it = V0 / Rs * exp ((-t) / (Rs * Cs)))
    (evt : vt = V0 * (1 - exp ((-t) / (Rs * Cs)))) :
    it * Rs + vt = V0 := by
  subst evt eit
  field_simp
  ring

/-- The total capacitance times the time derivative of the change in interfacial potential equals the current at time t. -/
theorem capacitance_mul_deriv_interfacial_potential_change_eq_current (V0 Rs Cs t it : ℝ) (hV0 : 0 < V0) (hRs : 0 < Rs) (hCs : 0 < Cs) (ht : 0 < t)
    (eit : it = V0 / Rs * exp ((-t) / (Rs * Cs))) :
    Cs * deriv (fun t ↦ V0 * (1 - exp ((-t) / (Rs * Cs)))) t = it := by
  subst eit
  have hder : HasDerivAt (fun t ↦ V0 * (1 - exp ((-t) / (Rs * Cs)))) _ t :=
    (((hasDerivAt_id' _).fun_neg.div_const (Rs * Cs)).exp.const_sub 1).const_mul V0
  rw [hder.deriv]
  field_simp

end ChargingTransientOfADiskElectrode
